# Two formulas for the self-energy of one orbital in a finite Lehmann model

After a small interacting model has been diagonalised, the self-energy of an orbital with level $\varepsilon$ at the complex frequency $z$ can be obtained by subtracting the inverse Green's function from $z-\varepsilon$, or by dividing one Green's function by another. This self-energy includes any hybridisation with other orbitals. At large $|z|$ the subtraction cancels two large numbers, and the quotient avoids it. The two routes agree under the hypotheses discussed below, for one orbital and finitely many states.

Let $c$ remove an electron from an orbital with level $\varepsilon$, and let $q$ be the operator that the rest of the Hamiltonian $H$ generates through $[c,H]=\varepsilon c+Uq$. The constant $U$ is real; in the Hubbard atom below it is the repulsion between two electrons. Write $G=G_{c,c^\dagger}$, $F=G_{q,c^\dagger}$, $K=G_{q,q^\dagger}$ and $a=\mathrm{Tr}(\rho\{q,c^\dagger\})$, where $\rho$ is the density matrix. Then

$$z-\varepsilon-\frac1G=\frac{UF}{G}=Ua+U^2\left(K-\frac{F^2}{G}\right).$$

Here $F$ is not the anomalous Green's function of superconductivity, which often has the same letter.

## Real energies and a diagonal density matrix

The finite type `ι` labels the energy eigenstates. Operators are complex matrices in that basis, `ᴴ` is the dagger, and $H=\mathrm{diag}(E)$ and $\rho=\mathrm{diag}(p)$ have real entries. The weights need not be thermal. The Green's function is

$$G_{AB}(z)=\sum_{m,n}\frac{(p_m+p_n)A_{mn}B_{nm}}{z-E_n+E_m}.$$

The self-energy is defined by the scalar Dyson equation.

```lean
import Mathlib

open Matrix

namespace LehmannSelfEnergy

noncomputable section

variable {ι : Type*} [Fintype ι] [DecidableEq ι]

/-- The Hamiltonian in its eigenbasis, with real energies `E n` on the diagonal. -/
def hamiltonian (E : ι → ℝ) : Matrix ι ι ℂ := Matrix.diagonal fun n => (E n : ℂ)

/-- The average `Tr(ρ A)` with `ρ = diag(p)`. -/
def average (p : ι → ℝ) (A : Matrix ι ι ℂ) : ℂ :=
  Matrix.trace (Matrix.diagonal (fun n => (p n : ℂ)) * A)

/-- The fermionic Green's function of `A` and `B` in Lehmann form, for `z` different from
every transition energy `E n - E m`. -/
def green (p E : ι → ℝ) (A B : Matrix ι ι ℂ) (z : ℂ) : ℂ :=
  ∑ m, ∑ n, ((p m : ℂ) + p n) * A m n * B n m / (z - E n + E m)

/-- The self-energy `z - ε - 1/G` of the orbital `c` with level `ε`, defined where the Green's
function `G` of `c` and `c†` exists and is nonzero. -/
def selfEnergy (p E : ι → ℝ) (c : Matrix ι ι ℂ) (ε : ℝ) (z : ℂ) : ℂ :=
  z - ε - 1 / green p E c cᴴ z
```

## A non-real frequency

The hypothesis `hz` keeps $z$ away from the transition energies $\Delta=E_n-E_m$, where the Green's function may have poles. By hand it permits

$$\frac{z}{z-\Delta}=1+\frac{\Delta}{z-\Delta}.$$

Any $z$ that differs from every $\Delta$ would serve here, though not in `green_ne_zero` below, because $G$ can vanish at a real $z$. At $z=\Delta$ Lean's division returns zero, so the term drops out of the sum and this identity fails. The lemma takes imaginary parts: a vanishing denominator would force $\mathrm{Im}\,z=0$.

```lean
/-- A non-real frequency never meets a transition energy `a - b`. -/
theorem denominator_ne_zero {z : ℂ} (hz : z.im ≠ 0) (a b : ℝ) : z - a + b ≠ 0 := by
  intro h
  apply hz
  simpa using congrArg Complex.im h
```

## Weights that sum to one

The hypothesis `hp` normalises the state, $\mathrm{Tr}\,\rho=1$. It allows the average of the identity to be replaced by 1. If the sum were $s\neq1$, the first formula would be wrong by $(s-1)/G$.

```lean
/-- The average of the identity is one when the real numbers `p n` sum to one. -/
theorem average_one {p : ι → ℝ} (hp : ∑ n, p n = 1) : average p 1 = 1 := by
  rw [average, mul_one, Matrix.trace_diagonal]
  exact_mod_cast hp
```

## The anticommutator of $c$ and $c^\dagger$

The hypothesis `hc`, $\{c,c^\dagger\}=1$, holds when $c$ removes an electron from a normalised orbital and the eigenstates span the whole Fock space. A truncated list of eigenstates can violate it. The other relation of such an operator, $c^2=0$, is not required. Only the average of the anticommutator is used. If that average were $N\neq1$, the first formula would be wrong by $(N-1)/G$.

The average is the sum of the Lehmann weights. Exchanging the names $m$ and $n$ in the second trace gives

$$\mathrm{Tr}\,\rho(AB+BA)=\sum_{m,n}(p_m+p_n)A_{mn}B_{nm}.$$

In Lean the exchange is `Finset.sum_comm`.

```lean
/-- The averaged anticommutator of `A` and `B` is the sum of all Lehmann weights. -/
theorem average_anticommutator (p : ι → ℝ) (A B : Matrix ι ι ℂ) :
    average p (A * B + B * A) = ∑ m, ∑ n, ((p m : ℂ) + p n) * A m n * B n m := by
  have h : ∑ m, ∑ n, (p n : ℂ) * A m n * B n m = ∑ m, ∑ n, (p m : ℂ) * A n m * B m n :=
    Finset.sum_comm
  calc average p (A * B + B * A)
      = ∑ m, ∑ n, (p m : ℂ) * A m n * B n m + ∑ m, ∑ n, (p m : ℂ) * A n m * B m n := by
        simp only [average, Matrix.trace, Matrix.diag_apply, Matrix.diagonal_mul,
          Matrix.add_apply]
        simp only [Matrix.mul_apply, mul_add, Finset.mul_sum, Finset.sum_add_distrib]
        congr 1 <;>
          exact Finset.sum_congr rfl fun m _ => Finset.sum_congr rfl fun n _ => by ring
    _ = _ := by
        rw [← h, ← Finset.sum_add_distrib]
        refine Finset.sum_congr rfl fun m _ => ?_
        rw [← Finset.sum_add_distrib]
        exact Finset.sum_congr rfl fun n _ => by ring
```

Since $[A,H]_{mn}=(E_n-E_m)A_{mn}$ and $[H,B]_{nm}=(E_n-E_m)B_{nm}$, applying the identity for $z/(z-\Delta)$ to each term gives two equations of motion:

$$zG_{AB}=\mathrm{Tr}(\rho\{A,B\})+G_{[A,H],B}=\mathrm{Tr}(\rho\{A,B\})+G_{A,[H,B]}.$$

The proof also works term by term, and cancels each denominator with `denominator_ne_zero`.

```lean
/-- The equations of motion at non-real `z`: `z` times the Green's function is the averaged
anticommutator plus a Green's function with `[A, H]` in place of `A`, or `[H, B]` in place
of `B`. -/
theorem equation_of_motion (p E : ι → ℝ) (A B : Matrix ι ι ℂ) {z : ℂ} (hz : z.im ≠ 0) :
    z * green p E A B z = average p (A * B + B * A)
        + green p E (A * hamiltonian E - hamiltonian E * A) B z ∧
    z * green p E A B z = average p (A * B + B * A)
        + green p E A (hamiltonian E * B - B * hamiltonian E) z := by
  rw [average_anticommutator]
  unfold green
  constructor <;>
  · rw [Finset.mul_sum, ← Finset.sum_add_distrib]
    refine Finset.sum_congr rfl fun m _ => ?_
    rw [Finset.mul_sum, ← Finset.sum_add_distrib]
    refine Finset.sum_congr rfl fun n _ => ?_
    -- a commutator with H multiplies each matrix element by a transition energy
    simp only [hamiltonian, Matrix.sub_apply, Matrix.diagonal_mul, Matrix.mul_diagonal,
      div_eq_mul_inv]
    linear_combination (((p m : ℂ) + p n) * A m n * B n m) *
      mul_inv_cancel₀ (denominator_ne_zero hz (E n) (E m))
```

## The commutator with the Hamiltonian

The hypothesis `hq` separates the level $\varepsilon$ from everything else that acts on $c$. For $U\neq0$ it can always be met by solving for $q$, so it fixes $q$ and does not restrict $H$. With an unrelated $q$ the formulas can fail: if $[c,H]=ec$ with $e\neq0$, choosing $\varepsilon=0$ and $q=0$ gives $0$ where the self-energy is $e$.

The hypotheses do not identify this scalar with the interaction self-energy. If $c$ hops to other orbitals, $Uq$ contains the hopping and the result includes hybridisation.

Taking $A=c$, $B=c^\dagger$ in the first equation of motion gives $zG=1+\varepsilon G+UF$. The adjoint of `hq` is $[H,c^\dagger]=\varepsilon c^\dagger+Uq^\dagger$, because $\varepsilon$, $U$ and $E$ are real. Taking $A=q$, $B=c^\dagger$ in the second gives $zF=a+\varepsilon F+UK$. Hence

$$(z-\varepsilon)G=1+UF,\qquad (z-\varepsilon)F=a+UK.$$

In the proof, `linL` and `linR` express linearity in each operator, and `hq'` is the adjoint relation.

```lean
/-- For `{c, c†} = 1`, `[c, H] = ε c + U q`, `p` summing to one and non-real `z`, the equations
of motion link the Green's functions of `(c, c†)`, `(q, c†)` and `(q, q†)`. -/
theorem orbital_equations {p E : ι → ℝ} {c q : Matrix ι ι ℂ} {ε U : ℝ} {z : ℂ}
    (hp : ∑ n, p n = 1) (hc : c * cᴴ + cᴴ * c = 1)
    (hq : c * hamiltonian E - hamiltonian E * c = (ε : ℂ) • c + (U : ℂ) • q)
    (hz : z.im ≠ 0) :
    (z - ε) * green p E c cᴴ z = 1 + U * green p E q cᴴ z ∧
    (z - ε) * green p E q cᴴ z
      = average p (q * cᴴ + cᴴ * q) + U * green p E q qᴴ z := by
  have linL : ∀ B, green p E ((ε : ℂ) • c + (U : ℂ) • q) B z
      = ε * green p E c B z + U * green p E q B z := by
    intro B
    simp only [green, Finset.mul_sum, ← Finset.sum_add_distrib]
    refine Finset.sum_congr rfl fun m _ => Finset.sum_congr rfl fun n _ => ?_
    simp only [Matrix.add_apply, Matrix.smul_apply, smul_eq_mul]
    ring
  have linR : ∀ A, green p E A ((ε : ℂ) • cᴴ + (U : ℂ) • qᴴ) z
      = ε * green p E A cᴴ z + U * green p E A qᴴ z := by
    intro A
    simp only [green, Finset.mul_sum, ← Finset.sum_add_distrib]
    refine Finset.sum_congr rfl fun m _ => Finset.sum_congr rfl fun n _ => ?_
    simp only [Matrix.add_apply, Matrix.smul_apply, smul_eq_mul]
    ring
  -- the adjoint of the commutation relation
  have hH : (hamiltonian E)ᴴ = hamiltonian E := by
    rw [hamiltonian, Matrix.diagonal_conjTranspose]
    exact congrArg Matrix.diagonal (funext fun n => Complex.conj_ofReal (E n))
  have hq' := congrArg Matrix.conjTranspose hq
  simp only [Matrix.conjTranspose_sub, Matrix.conjTranspose_mul, Matrix.conjTranspose_add,
    Matrix.conjTranspose_smul, hH, Complex.star_def, Complex.conj_ofReal] at hq'
  have h1 := (equation_of_motion p E c cᴴ hz).1
  have h2 := (equation_of_motion p E q cᴴ hz).2
  rw [hc, average_one hp, hq, linL] at h1
  rw [hq', linR] at h2
  exact ⟨by linear_combination h1, by linear_combination h2⟩
```

## A nonzero Green's function

The hypothesis `hG` makes the Dyson equation solvable for a finite self-energy; where $G=0$, no such value exists. Dividing the first equation by $G$ gives $z-\varepsilon-1/G=UF/G$. Inserting $z-\varepsilon=(1+UF)/G$ into the second gives

$$\frac FG=a+U\left(K-\frac{F^2}{G}\right),$$

and multiplication by $U$ yields the other form.

The Lean proof replaces the sums for $G$ and $F$ by letters and leaves the elimination to `linear_combination`. This tactic takes a proposed combination of known equations and checks, by ring algebra, that it yields the goal. Ring algebra does not cancel $G\,G^{-1}$, since $G$ might be zero, so `key` supplies `mul_inv_cancel₀ hG` as one of the equations. The coefficients `(1 - U * F)` and `U` then eliminate $z-\varepsilon$ from the second equation.

```lean
/-- For `{c, c†} = 1`, `[c, H] = ε c + U q`, `p` summing to one, non-real `z` and `G ≠ 0`, the
self-energy is `U F / G`, and it is also `U Tr(ρ {q, c†})` plus `U²` times the Green's function
of `(q, q†)` reduced by `F² / G`; here `G` and `F` belong to `(c, c†)` and `(q, c†)`. -/
theorem selfEnergy_eq {p E : ι → ℝ} {c q : Matrix ι ι ℂ} {ε U : ℝ} {z : ℂ}
    (hp : ∑ n, p n = 1) (hc : c * cᴴ + cᴴ * c = 1)
    (hq : c * hamiltonian E - hamiltonian E * c = (ε : ℂ) • c + (U : ℂ) • q)
    (hz : z.im ≠ 0) (hG : green p E c cᴴ z ≠ 0) :
    selfEnergy p E c ε z = U * green p E q cᴴ z / green p E c cᴴ z ∧
    selfEnergy p E c ε z = U * average p (q * cᴴ + cᴴ * q)
      + U ^ 2 * (green p E q qᴴ z - green p E q cᴴ z ^ 2 / green p E c cᴴ z) := by
  obtain ⟨h1, h2⟩ := orbital_equations hp hc hq hz
  unfold selfEnergy
  generalize green p E c cᴴ z = G at *
  generalize green p E q cᴴ z = F at *
  -- divide the first equation of motion by G
  have key : z - ε - G⁻¹ = U * F * G⁻¹ := by
    linear_combination G⁻¹ * h1 - (z - ε) * mul_inv_cancel₀ hG
  simp only [div_eq_mul_inv, one_mul]
  -- the second equation of motion then eliminates z - ε
  exact ⟨key, by linear_combination (1 - U * F) * key + U * h2⟩
```

## Nonnegative weights

For a physical state $p_n\ge0$, and `hG` then follows from the other hypotheses. With $B=c^\dagger$,

$$\mathrm{Im}\,G=-\mathrm{Im}\,z\sum_{m,n}\frac{(p_m+p_n)|c_{mn}|^2}{|z-E_n+E_m|^2}.$$

If $G=0$, every term of this nonnegative sum vanishes, and so does every weight $(p_m+p_n)|c_{mn}|^2$. But these weights sum to 1. The proof derives the same contradiction from `him`, `hzero` and `hw`. With negative $p_n$ the terms could cancel, and the argument no longer applies.

```lean
/-- For nonnegative `p` summing to one and `{c, c†} = 1`, the Green's function of `c` and `c†`
has no zero at non-real `z`. -/
theorem green_ne_zero {p : ι → ℝ} (E : ι → ℝ) {c : Matrix ι ι ℂ} {z : ℂ}
    (hp0 : ∀ n, 0 ≤ p n) (hp : ∑ n, p n = 1) (hc : c * cᴴ + cᴴ * c = 1)
    (hz : z.im ≠ 0) : green p E c cᴴ z ≠ 0 := by
  intro h0
  have hwt : ∀ m n, ((p m : ℂ) + p n) * c m n * cᴴ n m
      = (((p m + p n) * Complex.normSq (c m n) : ℝ) : ℂ) := by
    intro m n
    rw [Matrix.conjTranspose_apply, mul_assoc, Complex.star_def, Complex.mul_conj,
      Complex.ofReal_mul, Complex.ofReal_add]
  have hw : ∑ m, ∑ n, (p m + p n) * Complex.normSq (c m n) = 1 := by
    have h := average_anticommutator p c cᴴ
    rw [hc, average_one hp] at h
    simp only [hwt] at h
    exact_mod_cast h.symm
  -- the imaginary part is -Im z times a sum of nonnegative terms
  have him : (green p E c cᴴ z).im = -z.im * ∑ m, ∑ n,
      (p m + p n) * Complex.normSq (c m n) / Complex.normSq (z - E n + E m) := by
    unfold green
    rw [Complex.im_sum, Finset.mul_sum]
    refine Finset.sum_congr rfl fun m _ => ?_
    rw [Complex.im_sum, Finset.mul_sum]
    refine Finset.sum_congr rfl fun n _ => ?_
    rw [hwt, Complex.div_im]
    simp only [Complex.ofReal_im, Complex.ofReal_re, Complex.add_im, Complex.sub_im]
    ring
  rw [h0, Complex.zero_im] at him
  have hS := (mul_eq_zero.mp him.symm).resolve_left (neg_ne_zero.mpr hz)
  have hnn : ∀ m n, 0 ≤ (p m + p n) * Complex.normSq (c m n)
      / Complex.normSq (z - E n + E m) := fun m n =>
    div_nonneg (mul_nonneg (add_nonneg (hp0 m) (hp0 n)) (Complex.normSq_nonneg _))
      (Complex.normSq_nonneg _)
  have hzero : ∀ m n, (p m + p n) * Complex.normSq (c m n) = 0 := by
    intro m n
    have h1 := (Finset.sum_eq_zero_iff_of_nonneg
      (fun m _ => Finset.sum_nonneg fun n _ => hnn m n)).mp hS m (Finset.mem_univ m)
    have h2 := (Finset.sum_eq_zero_iff_of_nonneg
      (fun n _ => hnn m n)).mp h1 n (Finset.mem_univ n)
    exact (div_eq_zero_iff.mp h2).resolve_right
      (Complex.normSq_pos.mpr (denominator_ne_zero hz (E n) (E m))).ne'
  simp only [hzero, Finset.sum_const_zero] at hw
  exact zero_ne_one hw
```

## The Hubbard atom at one frequency

The four states empty, up, down and doubly occupied realise `hc` and `hq`, with $q$ removing an up electron when a down electron is present. Lean checks both relations entry by entry.

```lean
/-- Removal of an up electron in the basis empty, up, down, doubly occupied. -/
def atomC : Matrix (Fin 4) (Fin 4) ℂ :=
  !![0, 1, 0, 0; 0, 0, 0, 0; 0, 0, 0, 1; 0, 0, 0, 0]

/-- Removal of an up electron in the presence of a down electron, in the same basis. -/
def atomQ : Matrix (Fin 4) (Fin 4) ℂ :=
  !![0, 0, 0, 0; 0, 0, 0, 0; 0, 0, 0, 1; 0, 0, 0, 0]

/-- The Hubbard atom with energies `0, ε, ε, 2ε + U` satisfies `{c, c†} = 1` and
`[c, H] = ε c + U q`. -/
theorem hubbardAtom_witness (ε U : ℝ) :
    atomC * atomCᴴ + atomCᴴ * atomC = 1 ∧
    atomC * hamiltonian ![0, ε, ε, 2 * ε + U] - hamiltonian ![0, ε, ε, 2 * ε + U] * atomC
      = (ε : ℂ) • atomC + (U : ℂ) • atomQ := by
  constructor
  · ext i j
    simp only [Matrix.add_apply, Matrix.mul_apply, Matrix.conjTranspose_apply,
      Fin.sum_univ_four]
    fin_cases i <;> fin_cases j <;> simp [atomC]
  · ext i j
    simp only [hamiltonian, Matrix.sub_apply, Matrix.mul_diagonal, Matrix.diagonal_mul]
    fin_cases i <;> fin_cases j <;> simp [atomC, atomQ]
    -- only the entry from double occupation to a single down electron is left
    ring

end

end LehmannSelfEnergy
```

Take $\varepsilon=-1$, $U=2$, $p=(0,\tfrac12,\tfrac12,0)$ and $z=i$. The transition energies are $-1$ and $1$, each with weight $\tfrac12$, so

$$G=\frac{1/2}{i+1}+\frac{1/2}{i-1}=-\frac i2,\qquad F=K=\frac{1/2}{i-1}=-\frac{1+i}{4},\qquad a=\frac12.$$

- The Dyson equation gives $i+1-2i=1-i$.
- The quotient gives $UF/G=1-i$.
- With $F^2/G=-\tfrac14$, the last form gives $1+4\left(-\tfrac{1+i}{4}+\tfrac14\right)=1-i$.

```lean
#print axioms LehmannSelfEnergy.selfEnergy_eq
-- 'LehmannSelfEnergy.selfEnergy_eq' depends on axioms: [propext, Classical.choice, Quot.sound]
#print axioms LehmannSelfEnergy.green_ne_zero
-- 'LehmannSelfEnergy.green_ne_zero' depends on axioms: [propext, Classical.choice, Quot.sound]
```
